import Mathlib

/-!
# Thermal derivatives in the analysis of acceptor levels from hole concentration

The hole concentration p(T) of a p-type semiconductor in thermal equilibrium can be analysed through the function H = p²·exp(E_ref/kT)/(kT)^(5/2), with a freely chosen reference energy E_ref. Boltzmann statistics hold for the free holes, each acceptor binds at most one hole, and the energy levels do not depend on temperature.

The symbol u is the thermal energy kT. D is the acceptor ground level, counted upward from the valence-band top, minus E_ref, and is taken positive. Each acceptor term of H contains the factor exp(−D/u)/u.

For an acceptor with two bound levels, e1 and e2 are the binding energies of a hole, and h1 and h2 are the numbers of states (degeneracies) of the neutral acceptor at these levels. ZZ is the sum h1·exp(e1/u) + h2·exp(e2/u).
-/

open Real

namespace ThermalDerivativesInTheAnalysisOf

/-- The derivative of the leading factor exp(−D/u)/u with respect to the thermal energy u is exp(−D/u)·(D − u)/u³. -/
theorem deriv_leading_factor_wrt_thermal_energy (u D : ℝ) (hu : 0 < u) (hD : 0 < D) :
    deriv (fun u ↦ exp ((-D) / u) / u) u = exp ((-D) / u) * (D - u) / u ^ 3 := by
  have hder : HasDerivAt (fun u ↦ exp ((-D) / u) / u) _ u :=
    ((hasDerivAt_const _ (-D)).fun_div (hasDerivAt_id' _) (by positivity)).exp.fun_div (hasDerivAt_id' _) (by positivity)
  rw [hder.deriv]
  field_simp
  ring

/-- For an acceptor with two bound levels, u times the derivative of ln ZZ with respect to u equals minus the mean binding energy of a bound hole divided by u. The mean weights each level by its number of states times its Boltzmann factor. -/
theorem log_deriv_bound_state_sum_eq_neg_mean_binding_energy_div_thermal_energy (u e1 e2 h1 h2 ZZ : ℝ) (hu : 0 < u) (he1 : 0 < e1) (he2 : 0 < e2) (hh1 : 0 < h1)
    (hh2 : 0 < h2) (eZZ : ZZ = h1 * exp (e1 / u) + h2 * exp (e2 / u)) :
    u * deriv (fun u ↦ log (h1 * exp (e1 / u) + h2 * exp (e2 / u))) u = (-(h1 * e1 * exp (e1 / u) + h2 * e2 * exp (e2 / u))) / (u * ZZ) := by
  subst eZZ
  have hder : HasDerivAt (fun u ↦ log (h1 * exp (e1 / u) + h2 * exp (e2 / u))) _ u :=
    ((((hasDerivAt_const _ e1).fun_div (hasDerivAt_id' _) (by positivity)).exp.const_mul h1).fun_add (((hasDerivAt_const _ e2).fun_div (hasDerivAt_id' _) (by positivity)).exp.const_mul h2)).log (by positivity)
  rw [hder.deriv]
  field_simp
  ring

end ThermalDerivativesInTheAnalysisOf
